import Mathlib

/-!
# Ambipolar diffusion of oxygen vacancies and electrons in an oxide

In an oxide film, dilute oxygen vacancies (charge +2qs, density cv, diffusivity Dv) and electrons (charge −qs, density nn, diffusivity De) drift and diffuse along x. Local neutrality, nn = 2cv + Nd with uniform net donor density Nd, and blocking faces make the electron flux twice the vacancy flux. VTs is the thermal voltage, gr = ∂cv/∂x, ef the electric field divided by VTs, and Dam = (nn + 4cv)·De·Dv/(nn·De + 4cv·Dv) the ambipolar diffusivity. The vacancy and electron conductivities are sgv and sge, their transference numbers tv and te.

In the last theorem Poisson's equation replaces neutrality: cv and nn are uniform neutral background densities, cp and np1 the vacancy and electron densities perturbed by cosines of wave number kk and amplitudes sm·uu/2 and sm·ww, sm is a scale factor, and bb is qs divided by the permittivity.
-/

open Real

namespace AmbipolarDiffusionOfOxygenVacanciesAnd

/-- With the electron density gradient equal to 2·gr, the reduced field ef = −2(De − Dv)·gr/(nn·De + 4cv·Dv) makes the drift–diffusion flux of the electrons twice that of the vacancies. -/
theorem internal_field_makes_electron_flux_twice_vacancy_flux (cv nn Dv De gr ef : ℝ) (hcv : 0 < cv) (hnn : 0 < nn) (hDv : 0 < Dv) (hDe : 0 < De)
    (eef : ef = (-2) * (De - Dv) * gr / (nn * De + 4 * cv * Dv)) :
    2 * ((-Dv) * gr + 2 * cv * Dv * ef) = (-2) * De * gr - nn * De * ef := by
  subst eef
  field_simp
  ring

/-- The vacancy diffusivity, multiplied by the factor 1 + 4cv·(De − Dv)/(nn·De + 4cv·Dv) that includes drift in the internal field, equals the ambipolar diffusivity. -/
theorem diffusion_plus_drift_coefficient_eq_ambipolar_diffusivity (cv nn Dv De Dam : ℝ) (hcv : 0 < cv) (hnn : 0 < nn) (hDv : 0 < Dv) (hDe : 0 < De)
    (eDam : Dam = (nn + 4 * cv) * De * Dv / (nn * De + 4 * cv * Dv)) :
    Dv * (1 + 4 * cv * (De - Dv) / (nn * De + 4 * cv * Dv)) = Dam := by
  subst eDam
  field_simp
  ring

/-- The ambipolar diffusivity equals te·Dv + tv·De, each diffusivity being weighted by the other species' share of the conductivity. -/
theorem ambipolar_diffusivity_eq_transference_weighted_mean (cv nn Dv De VTs qs Dam sge sgv te tv : ℝ) (hcv : 0 < cv) (hnn : 0 < nn) (hDv : 0 < Dv)
    (hDe : 0 < De) (hVTs : 0 < VTs) (hqs : 0 < qs)
    (eDam : Dam = (nn + 4 * cv) * De * Dv / (nn * De + 4 * cv * Dv))
    (esge : sge = qs * nn * De / VTs) (esgv : sgv = 4 * qs * cv * Dv / VTs)
    (ete : te = sge / (sgv + sge)) (etv : tv = sgv / (sgv + sge)) :
    te * Dv + tv * De = Dam := by
  subst etv ete esgv esge eDam
  field_simp
  ring

/-- The ambipolar diffusivity is the product of the electron transference number, the vacancy diffusivity and the factor 1 + 4cv/nn. -/
theorem ambipolar_diffusivity_in_thermodynamic_factor_form (cv nn Dv De VTs qs Dam sge sgv te : ℝ) (hcv : 0 < cv) (hnn : 0 < nn) (hDv : 0 < Dv)
    (hDe : 0 < De) (hVTs : 0 < VTs) (hqs : 0 < qs)
    (eDam : Dam = (nn + 4 * cv) * De * Dv / (nn * De + 4 * cv * Dv))
    (esge : sge = qs * nn * De / VTs) (esgv : sgv = 4 * qs * cv * Dv / VTs)
    (ete : te = sge / (sgv + sge)) :
    te * Dv * (1 + 4 * cv / nn) = Dam := by
  subst ete esgv esge eDam
  field_simp
  ring

/-- For Nd > 0, cv times the cv-derivative of ln cv + 2 ln(2cv + Nd) equals 1 + 4cv/(2cv + Nd). The differentiated expression is the chemical potential of a vacancy with its two electrons, in units of the thermal energy and up to a constant. -/
theorem thermodynamic_factor_of_donor_doped_oxide (cv Nd : ℝ) (hcv : 0 < cv) (hNd : 0 < Nd) :
    cv * deriv (fun cv ↦ log cv + 2 * log (2 * cv + Nd)) cv = 1 + 4 * cv / (2 * cv + Nd) := by
  have hder : HasDerivAt (fun cv ↦ log cv + 2 * log (2 * cv + Nd)) _ cv :=
    ((hasDerivAt_id' _).log (by positivity)).fun_add (((((hasDerivAt_id' _).const_mul 2).add_const Nd).log (by positivity)).const_mul 2)
  rw [hder.deriv]
  field_simp
  ring

/-- In the undoped oxide, where nn = 2cv, the ambipolar diffusivity reduces to 3·De·Dv/(De + 2Dv), independent of the vacancy density. -/
theorem ambipolar_diffusivity_of_undoped_oxide (cv Dv De : ℝ) (hcv : 0 < cv) (hDv : 0 < Dv) (hDe : 0 < De) :
    (2 * cv + 4 * cv) * De * Dv / (2 * cv * De + 4 * cv * Dv) = 3 * De * Dv / (De + 2 * Dv) := by
  field_simp
  ring

/-- At x > 0, the field sm·bb·(uu − ww)·sin(kk·x)/kk satisfies Poisson's equation for the cosine-perturbed densities: its x-derivative is bb·(2cp − np1 + (nn − 2cv)), where nn − 2cv is the net donor density. -/
theorem sinusoidal_field_satisfies_poisson_equation (cv nn kk bb x sm uu ww cp np1 : ℝ) (hcv : 0 < cv) (hnn : 0 < nn) (hkk : 0 < kk)
    (hbb : 0 < bb) (hx : 0 < x) (ecp : cp = cv + sm * uu * cos (kk * x) / 2)
    (enp1 : np1 = nn + sm * ww * cos (kk * x)) :
    deriv (fun x ↦ sm * bb * (uu - ww) * sin (kk * x) / kk) x = bb * (2 * cp - np1 + (nn - 2 * cv)) := by
  subst enp1 ecp
  have hder : HasDerivAt (fun x ↦ sm * bb * (uu - ww) * sin (kk * x) / kk) _ x :=
    (((hasDerivAt_id' _).const_mul kk).sin.const_mul (sm * bb * (uu - ww))).div_const kk
  rw [hder.deriv]
  field_simp
  ring

end AmbipolarDiffusionOfOxygenVacanciesAnd
